import Mathlib

/-!
# Floquet chain energies and level shift at an odd multiphoton resonance of a two-level system

A two-level system with H = (ħω₀/2)σz + 2ħb cos(ωt)σx is driven weakly, without relaxation, near the resonance Nω ≈ ω₀, where N = 2p+1 and p ≥ 1 is an integer. Floquet's theorem gives a chain of sites j (even: lower state, odd: upper state) with nearest-neighbour coupling b and diagonal entries d(j) = (N/2 − j)ω − (−1)ʲω₀/2. These are angular frequencies measured from the mean of the resonant sites 0 and N.

In the theorems, w is the drive frequency ω, bs is the coupling b, and dl is the bare detuning Δ = Nω − ω₀, so ω₀ = (2p+1)·w − dl. The variable k labels the even site 2k or the odd site 2k+1. The theorems are algebraic identities in real variables, with w, dl, bs and p assumed positive.
-/

open Real

namespace FloquetChainEnergiesAndLevelShift

/-- With ω₀ = (2p+1)ω − Δ, the diagonal entry (N/2 − 2k)ω − ω₀/2 of the even site 2k equals −2kω + Δ/2. -/
theorem even_site_diagonal_in_terms_of_detuning (w dl p k : ℝ) (hw : 0 < w) (hdl : 0 < dl) (hp : 0 < p) :
    ((2 * p + 1) / 2 - 2 * k) * w - ((2 * p + 1) * w - dl) / 2 = (-2) * k * w + dl / 2 := by
  ring

/-- With ω₀ = (2p+1)ω − Δ, the diagonal entry (N/2 − (2k+1))ω + ω₀/2 of the odd site 2k+1 equals (N − (2k+1))ω − Δ/2. -/
theorem odd_site_diagonal_in_terms_of_detuning (w dl p k : ℝ) (hw : 0 < w) (hdl : 0 < dl) (hp : 0 < p) :
    ((2 * p + 1) / 2 - (2 * k + 1)) * w + ((2 * p + 1) * w - dl) / 2 = (2 * p + 1 - (2 * k + 1)) * w - dl / 2 := by
  ring

/-- The second-order contributions −b²/(2pω) and −b²/((2p+2)ω) to the shift of site 0, from its neighbours 1 and −1 with Δ neglected in the denominators, add up to −(2p+1)b²/(2p(p+1)ω). -/
theorem sum_of_neighbour_contributions_to_lower_level_shift (w bs p : ℝ) (hw : 0 < w) (hbs : 0 < bs) (hp : 0 < p) :
    (-bs ^ 2) / (2 * p * w) - bs ^ 2 / ((2 * p + 2) * w) = (-(2 * p + 1)) * bs ^ 2 / (2 * p * (p + 1) * w) := by
  field_simp
  ring

end FloquetChainEnergiesAndLevelShift
